import Mathlib

/-!
# Geometric cooperativity and the critical photon and atom numbers of an atom in a cavity

A closed two-level atom sits at an antinode in the waist of a resonant Gaussian standing-wave cavity mode, its dipole matching the polarization. Here w0s is the waist radius w₀, Lq the mirror spacing L, ks the wavenumber k=ω/c, ds the dipole magnitude d, cs the light speed c, es the vacuum permittivity ε₀, hs the reduced Planck constant ħ, Fs the finesse F, and gfs the pure dephasing rate γφ.

The premises give Vs, the mode volume V=πw₀²L/4; g2s, the squared atom–field coupling g²=d²ω/(2ε₀ħV); gamsym, the free-space decay rate of the excited population γ=ω³d²/(3πε₀ħc³); kapsym, the cavity energy decay rate κ=πc/(FL); and sig0s, the resonant cross section σ₀=6π/k².

Without dephasing, the cooperativity is defined as C=4g²/(κγ), the saturation photon number as n₀=γ²/(8g²), and the critical atom number as N₀=κγ/(2g²). The theorems are algebraic consequences of these expressions.
-/

open Real

namespace GeometricCooperativityAndTheCriticalPhoton

/-- Eliminating the dipole moment in favour of the spontaneous decay rate gives g² = 6cγ/(k²w₀²L). -/
theorem coupling_sq_in_terms_of_decay_rate (w0s Lq ks ds cs es hs Vs g2s gamsym : ℝ) (hw0s : 0 < w0s) (hLq : 0 < Lq) (hks : 0 < ks)
    (hds : 0 < ds) (hcs : 0 < cs) (hes : 0 < es) (hhs : 0 < hs)
    (eVs : Vs = π * w0s ^ 2 * Lq / 4) (eg2s : g2s = ds ^ 2 * cs * ks / (2 * es * hs * Vs))
    (egamsym : gamsym = (cs * ks) ^ 3 * ds ^ 2 / (3 * π * es * hs * cs ^ 3)) :
    g2s = 6 * cs * gamsym / (ks ^ 2 * w0s ^ 2 * Lq) := by
  subst egamsym eg2s eVs
  field_simp
  ring

/-- The cooperativity 4g²/(κγ) equals 24F/(πk²w₀²). At given finesse, wavenumber and waist it depends on neither the dipole moment nor the mirror spacing. -/
theorem cooperativity_in_terms_of_finesse_and_waist (w0s Lq ks ds cs es hs Fs Vs g2s gamsym kapsym : ℝ) (hw0s : 0 < w0s) (hLq : 0 < Lq)
    (hks : 0 < ks) (hds : 0 < ds) (hcs : 0 < cs) (hes : 0 < es) (hhs : 0 < hs) (hFs : 0 < Fs)
    (eVs : Vs = π * w0s ^ 2 * Lq / 4) (eg2s : g2s = ds ^ 2 * cs * ks / (2 * es * hs * Vs))
    (egamsym : gamsym = (cs * ks) ^ 3 * ds ^ 2 / (3 * π * es * hs * cs ^ 3))
    (ekapsym : kapsym = π * cs / (Fs * Lq)) :
    4 * g2s / (kapsym * gamsym) = 24 * Fs / (π * ks ^ 2 * w0s ^ 2) := by
  subst ekapsym egamsym eg2s eVs
  field_simp
  ring

/-- The cooperativity equals 2F/π times the ratio of the resonant cross section σ₀ to the beam area πw₀²/2. -/
theorem cooperativity_as_cross_section_over_beam_area (w0s Lq ks ds cs es hs Fs Vs g2s gamsym kapsym sig0s : ℝ) (hw0s : 0 < w0s) (hLq : 0 < Lq)
    (hks : 0 < ks) (hds : 0 < ds) (hcs : 0 < cs) (hes : 0 < es) (hhs : 0 < hs) (hFs : 0 < Fs)
    (eVs : Vs = π * w0s ^ 2 * Lq / 4) (eg2s : g2s = ds ^ 2 * cs * ks / (2 * es * hs * Vs))
    (egamsym : gamsym = (cs * ks) ^ 3 * ds ^ 2 / (3 * π * es * hs * cs ^ 3))
    (ekapsym : kapsym = π * cs / (Fs * Lq)) (esig0s : sig0s = 6 * π / ks ^ 2) :
    4 * g2s / (kapsym * gamsym) = 2 * Fs / π * sig0s / (π * w0s ^ 2 / 2) := by
  subst esig0s ekapsym egamsym eg2s eVs
  field_simp
  ring

/-- The cooperativity equals 12F/(πk z_R), where z_R = kw₀²/2 is the Rayleigh range. -/
theorem cooperativity_in_terms_of_rayleigh_range (w0s Lq ks ds cs es hs Fs Vs g2s gamsym kapsym : ℝ) (hw0s : 0 < w0s) (hLq : 0 < Lq)
    (hks : 0 < ks) (hds : 0 < ds) (hcs : 0 < cs) (hes : 0 < es) (hhs : 0 < hs) (hFs : 0 < Fs)
    (eVs : Vs = π * w0s ^ 2 * Lq / 4) (eg2s : g2s = ds ^ 2 * cs * ks / (2 * es * hs * Vs))
    (egamsym : gamsym = (cs * ks) ^ 3 * ds ^ 2 / (3 * π * es * hs * cs ^ 3))
    (ekapsym : kapsym = π * cs / (Fs * Lq)) :
    4 * g2s / (kapsym * gamsym) = 12 * Fs / (π * ks * (ks * w0s ^ 2 / 2)) := by
  subst ekapsym egamsym eg2s eVs
  field_simp
  ring

/-- The saturation photon number γ²/(8g²) equals γk²w₀²L/(48c). -/
theorem saturation_photon_number_in_terms_of_waist_and_spacing (w0s Lq ks ds cs es hs Vs g2s gamsym : ℝ) (hw0s : 0 < w0s) (hLq : 0 < Lq) (hks : 0 < ks)
    (hds : 0 < ds) (hcs : 0 < cs) (hes : 0 < es) (hhs : 0 < hs)
    (eVs : Vs = π * w0s ^ 2 * Lq / 4) (eg2s : g2s = ds ^ 2 * cs * ks / (2 * es * hs * Vs))
    (egamsym : gamsym = (cs * ks) ^ 3 * ds ^ 2 / (3 * π * es * hs * cs ^ 3)) :
    gamsym ^ 2 / (8 * g2s) = gamsym * ks ^ 2 * w0s ^ 2 * Lq / (48 * cs) := by
  subst egamsym eg2s eVs
  field_simp
  ring

/-- In terms of the mode volume and the resonant cross section, the saturation photon number equals γV/(2cσ₀). -/
theorem saturation_photon_number_in_terms_of_mode_volume (w0s Lq ks ds cs es hs Vs g2s gamsym sig0s : ℝ) (hw0s : 0 < w0s) (hLq : 0 < Lq)
    (hks : 0 < ks) (hds : 0 < ds) (hcs : 0 < cs) (hes : 0 < es) (hhs : 0 < hs)
    (eVs : Vs = π * w0s ^ 2 * Lq / 4) (eg2s : g2s = ds ^ 2 * cs * ks / (2 * es * hs * Vs))
    (egamsym : gamsym = (cs * ks) ^ 3 * ds ^ 2 / (3 * π * es * hs * cs ^ 3))
    (esig0s : sig0s = 6 * π / ks ^ 2) :
    gamsym ^ 2 / (8 * g2s) = gamsym * Vs / (2 * cs * sig0s) := by
  subst esig0s egamsym eg2s eVs
  field_simp
  ring

/-- The critical atom number κγ/(2g²) equals 2 divided by the geometric cooperativity 24F/(πk²w₀²). -/
theorem critical_atom_number_eq_two_over_geometric_cooperativity (w0s Lq ks ds cs es hs Fs Vs g2s gamsym kapsym : ℝ) (hw0s : 0 < w0s) (hLq : 0 < Lq)
    (hks : 0 < ks) (hds : 0 < ds) (hcs : 0 < cs) (hes : 0 < es) (hhs : 0 < hs) (hFs : 0 < Fs)
    (eVs : Vs = π * w0s ^ 2 * Lq / 4) (eg2s : g2s = ds ^ 2 * cs * ks / (2 * es * hs * Vs))
    (egamsym : gamsym = (cs * ks) ^ 3 * ds ^ 2 / (3 * π * es * hs * cs ^ 3))
    (ekapsym : kapsym = π * cs / (Fs * Lq)) :
    kapsym * gamsym / (2 * g2s) = 2 / (24 * Fs / (π * ks ^ 2 * w0s ^ 2)) := by
  subst ekapsym egamsym eg2s eVs
  field_simp
  ring

/-- The round-trip loss 2π/F of the empty cavity times the cooperativity equals 48/(k²w₀²), which does not contain the finesse. -/
theorem round_trip_loss_times_cooperativity_independent_of_finesse (w0s Lq ks ds cs es hs Fs Vs g2s gamsym kapsym : ℝ) (hw0s : 0 < w0s) (hLq : 0 < Lq)
    (hks : 0 < ks) (hds : 0 < ds) (hcs : 0 < cs) (hes : 0 < es) (hhs : 0 < hs) (hFs : 0 < Fs)
    (eVs : Vs = π * w0s ^ 2 * Lq / 4) (eg2s : g2s = ds ^ 2 * cs * ks / (2 * es * hs * Vs))
    (egamsym : gamsym = (cs * ks) ^ 3 * ds ^ 2 / (3 * π * es * hs * cs ^ 3))
    (ekapsym : kapsym = π * cs / (Fs * Lq)) :
    2 * π / Fs * 4 * g2s / (kapsym * gamsym) = 48 / (ks ^ 2 * w0s ^ 2) := by
  subst ekapsym egamsym eg2s eVs
  field_simp
  ring

/-- The quantity 48/(k²w₀²), the round-trip loss that one atom adds for a weak probe, equals four times the resonant cross section divided by the beam area πw₀²/2. -/
theorem atomic_loss_eq_four_cross_sections_over_beam_area (w0s ks sig0s : ℝ) (hw0s : 0 < w0s) (hks : 0 < ks) (esig0s : sig0s = 6 * π / ks ^ 2) :
    48 / (ks ^ 2 * w0s ^ 2) = 4 * sig0s / (π * w0s ^ 2 / 2) := by
  subst esig0s
  field_simp
  ring

/-- When the atomic coherence decays at γ⊥ = γ/2 + γφ, the cooperativity 2g²/(κγ⊥) equals the geometric value 24F/(πk²w₀²) times γ/(γ + 2γφ). -/
theorem cooperativity_with_pure_dephasing (w0s Lq ks ds cs es hs Fs gfs Vs g2s gamsym kapsym : ℝ) (hw0s : 0 < w0s) (hLq : 0 < Lq)
    (hks : 0 < ks) (hds : 0 < ds) (hcs : 0 < cs) (hes : 0 < es) (hhs : 0 < hs) (hFs : 0 < Fs)
    (hgfs : 0 < gfs) (eVs : Vs = π * w0s ^ 2 * Lq / 4)
    (eg2s : g2s = ds ^ 2 * cs * ks / (2 * es * hs * Vs))
    (egamsym : gamsym = (cs * ks) ^ 3 * ds ^ 2 / (3 * π * es * hs * cs ^ 3))
    (ekapsym : kapsym = π * cs / (Fs * Lq)) :
    2 * g2s / (kapsym * (gamsym / 2 + gfs)) = 24 * Fs / (π * ks ^ 2 * w0s ^ 2) * gamsym / (gamsym + 2 * gfs) := by
  subst ekapsym egamsym eg2s eVs
  field_simp
  ring

end GeometricCooperativityAndTheCriticalPhoton
